import Mathlib

/-!
# Cancellation of the Kerr index by two-photon carriers

A square pulse of length p and input intensity J enters a medium whose only loss is two-photon absorption, with coefficient b. At depth z the intensity I obeys dI/dz = −bI². Each absorption event takes the energy 2ħω and creates one carrier pair; the pairs have lifetime tau, and none precede the pulse. With N the pair density, the index change is n₂I − kN, where n₂ and k are positive constants.

Write r = exp(−p/tau), a = tau(1 − r), y = 2ħωn₂z/k and F₀ = 2ħωn₂/(kb) = y/(bz). The index change at the trailing edge vanishes at depth z > 0 for the input fluence F = F₀p/(a − y), provided y < a. The relative distance from this bound is d = 1 − y/a.
-/

open Real

namespace CancellationOfTheKerrIndexBy

/-- The intensity profile I(z) = J/(1 + bJz) satisfies the two-photon absorption equation dI/dz = −bI². -/
theorem intensity_satisfies_two_photon_absorption_equation (b J z : ℝ) (hb : 0 < b) (hJ : 0 < J) (hz : 0 < z) :
    deriv (fun z ↦ J / (1 + b * J * z)) z = (-b) * (J / (1 + b * J * z)) ^ 2 := by
  have hder : HasDerivAt (fun z ↦ J / (1 + b * J * z)) _ z :=
    (hasDerivAt_const _ J).fun_div (((hasDerivAt_id' _).const_mul (b * J)).const_add 1) (by positivity)
  rw [hder.deriv]
  field_simp
  ring

/-- With y = a(1 − d), the input fluence for cancellation, F₀p/(a − y), equals (p/(bz))(1/d − 1). -/
theorem cancellation_fluence_in_terms_of_distance_from_bound (b p z a d : ℝ) (hb : 0 < b) (hp : 0 < p) (hz : 0 < z) (ha : 0 < a) (hd : 0 < d)
    (hne : a - a * (1 - d) ≠ 0) :
    a * (1 - d) / (b * z) * p / (a - a * (1 - d)) = p / (b * z) * (1 / d - 1) := by
  grind

/-- At fixed tau and y, the derivative of F/(F₀p) = 1/(tau(1 − r) − y) with respect to r is tau/(tau − y)² at r = 0. -/
theorem deriv_scaled_cancellation_fluence_at_zero_r (tau y : ℝ) (htau : 0 < tau) (hy : 0 < y) (hne : tau * (1 - 0) - y ≠ 0)
    (hne1 : (tau - y) ^ 2 ≠ 0) :
    deriv (fun r ↦ 1 / (tau * (1 - r) - y)) 0 = tau / (tau - y) ^ 2 := by
  have hder : HasDerivAt (fun r ↦ 1 / (tau * (1 - r) - y)) _ 0 :=
    (hasDerivAt_const _ 1).fun_div ((((hasDerivAt_id' _).const_sub 1).const_mul tau).sub_const y) (by positivity)
  rw [hder.deriv]
  ring

end CancellationOfTheKerrIndexBy
